import Mathlib

/-!
# Stationary excited fraction of a driven two-level atom from quantum jumps

A closed two-level atom, with ground state g and excited state e, is driven monochromatically in the rotating-wave approximation with Rabi frequency Om > 0 and detuning De. Spontaneous emission, at rate G > 0 from e, resets it to g. Dephasing collisions, at rate rr > 0, project it onto g or e with the Born probabilities. The coherence decay rate is gj = G/2 + rr, and the saturation parameter is sj = Om²/(G·gj).

The mean time spent in e before the next jump is, starting from g,
bj = Om²·gj/(2[rr(rr + G)(De² + gj²) + gj²·Om²]),
and, starting from e,
bp = (1 − rr·bj)/(G + rr).
The expression for the stationary excited fraction is
nj = sj·gj²/(2[De² + gj²(1 + sj)]).

These formulas are hypotheses, with denominators assumed nonzero. The theorems check algebraically that they satisfy the stationary jump balance.
-/

open Real

namespace StationaryExcitedFractionOfADriven

/-- The excited fraction nj equals the rate of restarts in g, rr(1 − nj) + G·nj, times bj, plus the rate of restarts in e, rr·nj, times bp. -/
theorem excited_fraction_satisfies_jump_balance (Om G rr De gj bj bp sj nj : ℝ) (hOm : 0 < Om) (hG : 0 < G) (hrr : 0 < rr)
    (hne : 2 * (rr * (rr + G) * (De ^ 2 + gj ^ 2) + gj ^ 2 * Om ^ 2) ≠ 0)
    (hne1 : 2 * (De ^ 2 + gj ^ 2 * (1 + sj)) ≠ 0) (egj : gj = G / 2 + rr)
    (ebj : bj = Om ^ 2 * gj / (2 * (rr * (rr + G) * (De ^ 2 + gj ^ 2) + gj ^ 2 * Om ^ 2)))
    (ebp : bp = (1 - rr * bj) / (G + rr)) (esj : sj = Om ^ 2 / (G * gj))
    (enj : nj = sj * gj ^ 2 / (2 * (De ^ 2 + gj ^ 2 * (1 + sj)))) :
    (rr * (1 - nj) + G * nj) * bj + rr * nj * bp = nj := by
  subst enj esj ebp ebj egj
  field_simp
  ring

/-- The excited fraction nj satisfies the jump balance with bp eliminated: the spontaneous emission rate per atom, G·nj, equals bj·[rr(rr + G) + (G² − 2rr²)·nj]. -/
theorem emission_rate_satisfies_reduced_jump_balance (Om G rr De gj bj sj nj : ℝ) (hOm : 0 < Om) (hG : 0 < G) (hrr : 0 < rr)
    (hne : 2 * (rr * (rr + G) * (De ^ 2 + gj ^ 2) + gj ^ 2 * Om ^ 2) ≠ 0)
    (hne1 : 2 * (De ^ 2 + gj ^ 2 * (1 + sj)) ≠ 0) (egj : gj = G / 2 + rr)
    (ebj : bj = Om ^ 2 * gj / (2 * (rr * (rr + G) * (De ^ 2 + gj ^ 2) + gj ^ 2 * Om ^ 2)))
    (esj : sj = Om ^ 2 / (G * gj))
    (enj : nj = sj * gj ^ 2 / (2 * (De ^ 2 + gj ^ 2 * (1 + sj)))) :
    bj * (rr * (rr + G) + (G ^ 2 - 2 * rr ^ 2) * nj) = G * nj := by
  subst enj esj ebj egj
  field_simp
  ring

end StationaryExcitedFractionOfADriven
